import Mathlib

/-!
# Shear strain in the solder layer between a module and a board

A module is soldered to a board; both are held flat and heated uniformly by ΔT. All parts are linearly elastic, the plates are in uniaxial stress with force-free ends, and the joints form a layer carrying only shear.

x is the distance from the centre, Ls the module's half-length, hs the layer's height and Gs its effective shear modulus. es = (α₂ − α₁)ΔT is the free mismatch strain and Cs = 1/(E₁t₁) + 1/(E₂t₂) the summed axial compliance (α expansion coefficient, E modulus, t thickness; 1 module, 2 board). Both ks and kk denote the inverse edge-zone length √(Gs·Cs/hs). All these are positive.

The layer's shear strain is gx = γ(x) = es·sinh(ks·x)/(ks·hs·cosh(ks·Ls)), with edge value gedge = es·tanh(kk·Ls)/(kk·hs). The module's tensile force per unit width is nx = N(x) = (es/Cs)(1 − cosh(ks·x)/cosh(ks·Ls)). Primes denote derivatives with respect to x.
-/

open Real

namespace ShearStrainInTheSolderLayer

/-- The shear strain and axial force profiles satisfy the compatibility equation hs·γ′(x) = es − Cs·N(x). -/
theorem strain_and_force_profiles_satisfy_compatibility (x Ls ks hs es Cs nx : ℝ) (hx : 0 < x) (hLs : 0 < Ls) (hks : 0 < ks) (hhs : 0 < hs)
    (hes : 0 < es) (hCs : 0 < Cs) (enx : nx = es / Cs * (1 - cosh (ks * x) / cosh (ks * Ls))) :
    hs * deriv (fun x ↦ es * sinh (ks * x) / (ks * hs * cosh (ks * Ls))) x = es - Cs * nx := by
  subst enx
  have hder : HasDerivAt (fun x ↦ es * sinh (ks * x) / (ks * hs * cosh (ks * Ls))) _ x :=
    (((hasDerivAt_id' _).const_mul ks).sinh.const_mul es).div_const (ks * hs * cosh (ks * Ls))
  rw [hder.deriv]
  field_simp
  ring

/-- The profiles satisfy N′(x) = −(ks²·hs/Cs)·γ(x). With ks² = Gs·Cs/hs, this is the force balance on the module, N′ = −Gs·γ. -/
theorem strain_and_force_profiles_satisfy_force_balance (x Ls ks hs es Cs gx : ℝ) (hx : 0 < x) (hLs : 0 < Ls) (hks : 0 < ks) (hhs : 0 < hs)
    (hes : 0 < es) (hCs : 0 < Cs)
    (egx : gx = es * sinh (ks * x) / (ks * hs * cosh (ks * Ls))) :
    deriv (fun x ↦ es / Cs * (1 - cosh (ks * x) / cosh (ks * Ls))) x = (-(ks ^ 2 * hs / Cs)) * gx := by
  subst egx
  have hder : HasDerivAt (fun x ↦ es / Cs * (1 - cosh (ks * x) / cosh (ks * Ls))) _ x :=
    ((((hasDerivAt_id' _).const_mul ks).cosh.div_const (cosh (ks * Ls))).const_sub 1).const_mul (es / Cs)
  rw [hder.deriv]
  field_simp

/-- At the edge x = Ls, the layer height times the gradient of the shear strain equals the free mismatch strain: hs·γ′(Ls) = es. -/
theorem height_times_strain_gradient_at_edge_eq_mismatch (Ls ks hs es : ℝ) (hLs : 0 < Ls) (hks : 0 < ks) (hhs : 0 < hs) (hes : 0 < es) :
    hs * deriv (fun x ↦ es * sinh (ks * x) / (ks * hs * cosh (ks * Ls))) Ls = es := by
  have hder : HasDerivAt (fun x ↦ es * sinh (ks * x) / (ks * hs * cosh (ks * Ls))) _ Ls :=
    (((hasDerivAt_id' _).const_mul ks).sinh.const_mul es).div_const (ks * hs * cosh (ks * Ls))
  rw [hder.deriv]
  field_simp

/-- With Ls, hs, Gs and Cs held fixed, the logarithmic derivative of the edge shear strain with respect to the free mismatch strain is one: (es/gedge)·∂gedge/∂es = 1. -/
theorem edge_strain_log_sensitivity_to_mismatch_eq_one (Ls hs es Gs Cs kk gedge : ℝ) (hLs : 0 < Ls) (hhs : 0 < hs) (hes : 0 < es) (hGs : 0 < Gs)
    (hCs : 0 < Cs) (ekk : kk = √(Gs * Cs / hs))
    (egedge : gedge = es * tanh (kk * Ls) / (kk * hs)) :
    es * deriv (fun es ↦ es * tanh (√(Gs * Cs / hs) * Ls) / (√(Gs * Cs / hs) * hs)) es / gedge = 1 := by
  subst egedge ekk
  have hder : HasDerivAt (fun es ↦ es * tanh (√(Gs * Cs / hs) * Ls) / (√(Gs * Cs / hs) * hs)) _ es :=
    ((hasDerivAt_id' _).mul_const (tanh (√(Gs * Cs / hs) * Ls))).div_const (√(Gs * Cs / hs) * hs)
  rw [hder.deriv]
  rw [Real.tanh_eq_sinh_div_cosh]
  field_simp

end ShearStrainInTheSolderLayer
